import Mathlib

/-!
# Light absorption by a deep defect coupled to one lattice mode

Light releases an electron or a hole from a deep defect in a semiconductor. It acts to first order in the electric-dipole approximation, and the local field equals the macroscopic one. Here hb is the reduced Planck constant, ec the elementary charge, m the electron mass, e0 the vacuum permittivity, cl the speed of light, nr the refractive index, and A and Om the vector-potential amplitude and angular frequency of the light.

The defect couples to one harmonic mode with quantum x (an energy), whose frequency is the same in both charge states. S·x is the Franck–Condon energy, the vertical transition energy to the band edge minus the energy between the relaxed minima. D is the vertical transition energy minus the photon energy. In the dimensionless coordinate Q, the mode's elastic energy is x·Q²/2, and the vertical energy matches the photon energy at |Q| = D/(√(2S)·x).
-/

open Real

namespace LightAbsorptionByADeepDefect

/-- The golden-rule prefactor divided by the photon flux equals π·ec²·hb/(nr·e0·cl·m²) times one over the photon energy hb·Om. The amplitude A of the vector potential cancels. -/
theorem golden_rule_prefactor_div_photon_flux (hb ec A m nr e0 cl Om : ℝ) (hhb : 0 < hb) (hec : 0 < ec) (hA : 0 < A) (hm : 0 < m)
    (hnr : 0 < nr) (he0 : 0 < e0) (hcl : 0 < cl) (hOm : 0 < Om) :
    2 * π / hb * (ec * A / (2 * m)) ^ 2 / (nr * e0 * cl * Om ^ 2 * A ^ 2 / (2 * hb * Om)) = π * ec ^ 2 * hb / (nr * e0 * cl * m ^ 2 * (hb * Om)) := by
  field_simp

/-- At the displacement |Q| = D/(√(2S)·x), the elastic energy of the mode is D² divided by four times the Franck–Condon energy S·x. -/
theorem elastic_energy_at_matching_displacement (S x D : ℝ) (hS : 0 < S) (hx : 0 < x) (hD : 0 < D) :
    x * (D / (√(2 * S) * x)) ^ 2 / 2 = D ^ 2 / (4 * S * x) := by
  field_simp
  rw [Real.sq_sqrt (by positivity)]
  ring

end LightAbsorptionByADeepDefect
